import Mathlib

/-!
# Lattice relaxation on L1₂ ordering in Cu₃Au

A face-centred cubic alloy orders into the L1₂ structure of Cu₃Au. The crystal is assumed stress-free, linearly elastic and stable at fixed order, with a coupling linear in strain and of lowest order in the ordering-wave amplitudes η₁, η₂, η₃. The strain-dependent free energy per unit parent volume is then Bs·t²/2 + ls·t·w². Here t is the dilatation (the trace of the strain), Bs the bulk modulus, ls the coupling constant between dilatation and order, and w the order parameter, with w² = (η₁² + η₂² + η₃²)/3.

The parent cube edge is ag, and es is the isotropic linear strain, a third of the dilatation, so the relaxed cube edge is ag·(1 + es). Along a cube axis, the ordering wave has period ag in the unstrained lattice and ag·(1 + es) in the relaxed one.
-/

open Real

namespace LatticeRelaxationOnLOrderingIn

/-- For positive Bs, ls and w, the derivative of the free energy with respect to the dilatation vanishes at t = −ls·w²/Bs. -/
theorem free_energy_stationary_at_relaxed_dilatation (Bs ls w : ℝ) (hBs : 0 < Bs) (hls : 0 < ls) (hw : 0 < w) :
    deriv (fun t ↦ Bs * t ^ 2 / 2 + ls * t * w ^ 2) ((-ls) * w ^ 2 / Bs) = 0 := by
  have hder : HasDerivAt (fun t ↦ Bs * t ^ 2 / 2 + ls * t * w ^ 2) _ ((-ls) * w ^ 2 / Bs) :=
    ((((hasDerivAt_id' _).fun_pow 2).const_mul Bs).div_const 2).fun_add (((hasDerivAt_id' _).const_mul ls).mul_const (w ^ 2))
  rw [hder.deriv]
  grind

/-- For positive Bs, ls and w, the strain-dependent free energy per unit parent volume at the dilatation −ls·w²/Bs equals −ls²·w⁴/(2·Bs). -/
theorem free_energy_at_relaxed_dilatation (Bs ls w : ℝ) (hBs : 0 < Bs) (hls : 0 < ls) (hw : 0 < w) :
    Bs * ((-ls) * w ^ 2 / Bs) ^ 2 / 2 + ls * ((-ls) * w ^ 2 / Bs) * w ^ 2 = (-ls ^ 2) * w ^ 4 / (2 * Bs) := by
  field_simp
  ring

/-- When a cube edge ag > 0 expands by a linear strain es > 0, the reciprocal of the strained edge minus the reciprocal of the parent edge equals −es divided by the strained edge ag·(1 + es). -/
theorem reciprocal_cube_edge_shift_under_expansion (ag es : ℝ) (hag : 0 < ag) (hes : 0 < es) :
    1 / (ag * (1 + es)) - 1 / ag = (-es) / (ag * (1 + es)) := by
  field_simp
  ring

end LatticeRelaxationOnLOrderingIn
